import Mathlib

/-!
# Logarithmic rate slopes of oxide growth laws

A planar oxide film of thickness x > 0 grows at a rate v that depends on x. Its logarithmic rate slope is −d(ln v)/dx, an inverse length. The growth laws are premises, with constant positive parameters.

Deal–Grove growth has the rate B/(2x + A), with the parabolic rate constant B and the length A. Direct logarithmic growth has the rate v0·exp(−x/L), where v0 is the rate extrapolated to zero thickness and L is the decay length.

Cabrera–Mott growth is limited by ion jumps over a barrier, assisted by the field of a fixed potential drop across the film. Forward jumps alone give the rate u·exp(x1/x). Here u is the speed prefactor, and x1 is the thickness at which the field lowers the barrier by the thermal energy k_BT. With reverse jumps of the same prefactor, the net rate is 2u·sinh(x1/x).

vmix is the sum of the Deal–Grove and logarithmic rates.
-/

open Real

namespace LogarithmicRateSlopesOfOxideGrowth

/-- For Deal–Grove growth, the logarithmic rate slope at thickness x is 2/(2x + A). -/
theorem deal_grove_log_rate_slope (x A B : ℝ) (hx : 0 < x) (hA : 0 < A) (hB : 0 < B) :
    -deriv (fun x ↦ log (B / (2 * x + A))) x = 2 / (2 * x + A) := by
  have hder : HasDerivAt (fun x ↦ log (B / (2 * x + A))) _ x :=
    ((hasDerivAt_const _ B).fun_div (((hasDerivAt_id' _).const_mul 2).add_const A) (by positivity)).log (by positivity)
  rw [hder.deriv]
  field_simp
  ring

/-- For direct logarithmic growth, the logarithmic rate slope is 1/L at every positive thickness. -/
theorem direct_logarithmic_log_rate_slope (x L v0 : ℝ) (hx : 0 < x) (hL : 0 < L) (hv0 : 0 < v0) :
    -deriv (fun x ↦ log (v0 * exp ((-x) / L))) x = 1 / L := by
  have hder : HasDerivAt (fun x ↦ log (v0 * exp ((-x) / L))) _ x :=
    (((hasDerivAt_id' _).fun_neg.div_const L).exp.const_mul v0).log (by positivity)
  rw [hder.deriv]
  field_simp

/-- For Cabrera–Mott growth with forward jumps only, the logarithmic rate slope at thickness x is x1/x². -/
theorem cabrera_mott_forward_log_rate_slope (x x1 u : ℝ) (hx : 0 < x) (hx1 : 0 < x1) (hu : 0 < u) :
    -deriv (fun x ↦ log (u * exp (x1 / x))) x = x1 / x ^ 2 := by
  have hder : HasDerivAt (fun x ↦ log (u * exp (x1 / x))) _ x :=
    (((hasDerivAt_const _ x1).fun_div (hasDerivAt_id' _) (by positivity)).exp.const_mul u).log (by positivity)
  rw [hder.deriv]
  field_simp
  ring

/-- For Cabrera–Mott growth with forward and reverse jumps, the logarithmic rate slope at thickness x is x1/x² divided by tanh(x1/x). -/
theorem cabrera_mott_two_way_log_rate_slope (x x1 u : ℝ) (hx : 0 < x) (hx1 : 0 < x1) (hu : 0 < u) :
    -deriv (fun x ↦ log (2 * u * sinh (x1 / x))) x = x1 / x ^ 2 / tanh (x1 / x) := by
  have hder : HasDerivAt (fun x ↦ log (2 * u * sinh (x1 / x))) _ x :=
    (((hasDerivAt_const _ x1).fun_div (hasDerivAt_id' _) (by positivity)).sinh.const_mul (2 * u)).log (by positivity)
  rw [hder.deriv]
  simp only [Real.sinh_eq, Real.cosh_eq, Real.tanh_eq_sinh_div_cosh]
  field_simp
  ring

/-- When Deal–Grove and direct logarithmic growth add their rates, the logarithmic rate slope of the total is the rate-weighted mean of the separate slopes 2/(2x + A) and 1/L. -/
theorem parallel_growth_slope_eq_rate_weighted_mean (x A B L v0 vmix : ℝ) (hx : 0 < x) (hA : 0 < A) (hB : 0 < B) (hL : 0 < L) (hv0 : 0 < v0)
    (evmix : vmix = B / (2 * x + A) + v0 * exp ((-x) / L)) :
    -deriv (fun x ↦ log (B / (2 * x + A) + v0 * exp ((-x) / L))) x = (B / (2 * x + A) * 2 / (2 * x + A) + v0 * exp ((-x) / L) / L) / vmix := by
  subst evmix
  have hder : HasDerivAt (fun x ↦ log (B / (2 * x + A) + v0 * exp ((-x) / L))) _ x :=
    (((hasDerivAt_const _ B).fun_div (((hasDerivAt_id' _).const_mul 2).add_const A) (by positivity)).fun_add (((hasDerivAt_id' _).fun_neg.div_const L).exp.const_mul v0)).log (by positivity)
  rw [hder.deriv]
  field_simp
  ring

end LogarithmicRateSlopesOfOxideGrowth
